import Mathlib

/-!
# Two steps toward the Laplacian-free form of the Lee–Yang–Parr correlation functional

In atomic units, the closed-shell Lee–Yang–Parr (LYP) correlation energy is defined as

E_c = −a ∫ {n/(1 + d·x) + b·g·[C_F·n^(5/3) − 2t_W + t_W/9 + ∇²n/18]} d³r.

Here n is the electron density, x = n^(−1/3), and a, b, c, d, C_F are positive constants. The premises are the definitions t_W = (|∇n|²/n − ∇²n)/8 and g = x²·exp(−c·x)/(1 + d·x). Removing the Laplacian by integration by parts uses the collected derivative terms of the square bracket and the derivative of g.

In the theorems, n, G2, Lp and tWs are real numbers standing for the values of n, |∇n|², ∇²n and t_W at one point. The symbols cs and ds are the constants c and d, and gx is the value of g at x.
-/

open Real

namespace TwoStepsTowardTheLaplacianFree

/-- At a point where n, |∇n|² and ∇²n are positive, the derivative terms of the LYP bracket combine as −2t_W + t_W/9 + ∇²n/18 = −(17/72)·|∇n|²/n + (7/24)·∇²n. -/
theorem lyp_derivative_terms_collected (n G2 Lp tWs : ℝ) (hn : 0 < n) (hG2 : 0 < G2) (hLp : 0 < Lp)
    (etWs : tWs = (G2 / n - Lp) / 8) :
    (-2) * tWs + tWs / 9 + Lp / 18 = (-17) * G2 / (72 * n) + 7 * Lp / 24 := by
  subst etWs
  ring

/-- For positive x, c and d, the weight g = x²·exp(−c·x)/(1 + d·x) has the derivative dg/dx = g·(2 − δ)/x, where δ stands for c·x + d·x/(1 + d·x). -/
theorem lyp_weight_derivative_in_x (x cs ds gx : ℝ) (hx : 0 < x) (hcs : 0 < cs) (hds : 0 < ds)
    (egx : gx = x ^ 2 * exp ((-cs) * x) / (1 + ds * x)) :
    deriv (fun x ↦ x ^ 2 * exp ((-cs) * x) / (1 + ds * x)) x = gx * (2 - cs * x - ds * x / (1 + ds * x)) / x := by
  subst egx
  have hder : HasDerivAt (fun x ↦ x ^ 2 * exp ((-cs) * x) / (1 + ds * x)) _ x :=
    (((hasDerivAt_id' _).fun_pow 2).fun_mul ((hasDerivAt_id' _).const_mul (-cs)).exp).fun_div (((hasDerivAt_id' _).const_mul ds).const_add 1) (by positivity)
  rw [hder.deriv]
  field_simp
  ring

end TwoStepsTowardTheLaplacianFree
